import Mathlib

/-!
# Plane-stress energy and bending anisotropy of a cubic (001) wafer

In a model of wafer bonding, the speed of a straight bonding front depends on direction through the wafers' bending stiffness. Each wafer is a cubic crystal with (001) faces, treated as a linear Kirchhoff plate: the transverse shear strains and the normal stress σ₃₃ vanish.

The symbols k11, k12, k44 are the elastic constants C₁₁, C₁₂, C₄₄, all assumed positive here. The symbols e1, e2 are the normal strains ε₁₁, ε₂₂ along [100] and [010], and e6 is the tensor shear strain ε₁₂ (half the engineering shear strain).

The comments use Q₁₁ = k11 − k12²/k11, Q₁₂ = k12 − k12²/k11 and the anisotropy constant H = 2·k44 + k12 − k11. For a front whose normal makes the angle θ with [100], the bending modulus is Q₁₁ + (H/2)·sin²(2θ); this form is taken as given. The theorems are algebraic identities among these quantities.
-/

open Real

namespace PlaneStressEnergyAndBendingAnisotropy

/-- With the thickness strain ε₃₃ = −k12·(e1 + e2)/k11 that corresponds to σ₃₃ = 0, the strain energy per unit volume of the cubic crystal equals Q₁₁·(e1² + e2²)/2 + Q₁₂·e1·e2 + 2·k44·e6². -/
theorem strain_energy_under_plane_stress (k44 e1 e2 e6 k11 k12 : ℝ) (hk44 : 0 < k44) (hk11 : 0 < k11) (hk12 : 0 < k12) :
    k11 * (e1 ^ 2 + e2 ^ 2 + ((-k12) * (e1 + e2) / k11) ^ 2) / 2 + k12 * (e1 * e2 + e2 * ((-k12) * (e1 + e2) / k11) + (-k12) * (e1 + e2) / k11 * e1) + 2 * k44 * e6 ^ 2 = (k11 - k12 ^ 2 / k11) * (e1 ^ 2 + e2 ^ 2) / 2 + (k12 - k12 ^ 2 / k11) * e1 * e2 + 2 * k44 * e6 ^ 2 := by
  field_simp
  ring

/-- The bending modulus Q₁₁ + H/2 for a front normal along [110] equals (Q₁₁ + Q₁₂ + 2·k44)/2. -/
theorem bending_modulus_along_110 (k44 k11 k12 : ℝ) (hk44 : 0 < k44) (hk11 : 0 < k11) (hk12 : 0 < k12) :
    k11 - k12 ^ 2 / k11 + (2 * k44 + k12 - k11) / 2 = (k11 - k12 ^ 2 / k11 + (k12 - k12 ^ 2 / k11) + 2 * k44) / 2 := by
  ring

/-- For k11 ≠ k12, the anisotropy constant H equals (k11 − k12)·(Z − 1), where Z = 2·k44/(k11 − k12) is the Zener ratio. -/
theorem anisotropy_constant_from_zener_ratio (k44 k11 k12 : ℝ) (hk44 : 0 < k44) (hk11 : 0 < k11) (hk12 : 0 < k12)
    (hne : k11 - k12 ≠ 0) :
    (k11 - k12) * (2 * k44 / (k11 - k12) - 1) = 2 * k44 + k12 - k11 := by
  field_simp
  ring

end PlaneStressEnergyAndBendingAnisotropy
